import Mathlib

/-!
# Algebraic steps in the one-loop analysis of the conserved growth equation

A film's height h on a d-dimensional substrate obeys ∂ₜh = −Ks·∇⁴h + lam·∇²(∇h)² + η, with white noise of strength 2·Dn. The linear stationary spectrum is S₀(Q) = Dn/(Ks·Q⁴). At one loop, short waves φ of wave number Q are eliminated on a slow background H. For d = 1, a tilt u gives wave number q the frequency ω(q) = 2·lam·u·q³; p is another wave number.

The roughness and dynamic exponents are al and z; the growth exponent is β = al/z. The dimensionless coupling gg ∝ lam²·Dn/Ks³ has the fixed point gstar. Taken as given, ln Ks, ln lam and ln Dn flow with the logarithm of the scale at rates z−4+Bd·gg, al+z−4 and z−2·al−d, where Bd = (6−d)/d.

In a one-dimensional lattice model, m is the distance between successive open sites (those accepting particles), and y counts steps from the left one.
-/

open Real

namespace AlgebraicStepsInTheOneLoop

/-- For d = 1, the one-loop contribution of wave number Q to the coefficient of ∂ₓ²H in ⟨(∂ₓφ)²⟩, taken as Q²·2·lam·(Q³·S₀′(Q) − Q²·S₀(Q))/(2·Ks·Q⁴), equals −5·lam·Dn/(Ks²·Q⁴). -/
theorem shell_mode_curvature_response_in_one_dimension (Q Ks Dn lam : ℝ) (hQ : 0 < Q) (hKs : 0 < Ks) (hDn : 0 < Dn) (hlam : 0 < lam) :
    Q ^ 2 * 2 * lam * (Q ^ 3 * deriv (fun Q ↦ Dn / (Ks * Q ^ 4)) Q - Q ^ 2 * Dn / (Ks * Q ^ 4)) / (2 * Ks * Q ^ 4) = (-5) * lam * Dn / (Ks ^ 2 * Q ^ 4) := by
  have hder : HasDerivAt (fun Q ↦ Dn / (Ks * Q ^ 4)) _ Q :=
    (hasDerivAt_const _ Dn).fun_div (((hasDerivAt_id' _).fun_pow 4).const_mul Ks) (by positivity)
  rw [hder.deriv]
  field_simp
  ring

/-- For d = 1, the tilt-induced frequencies of the modes q, p and q + p satisfy ω(q) + ω(p) − ω(q + p) = −6·lam·u·q·p·(q + p). -/
theorem tilt_frequency_mismatch_of_three_modes (q p lam u : ℝ) (hq : 0 < q) (hp : 0 < p) (hlam : 0 < lam) (hu : 0 < u) :
    2 * lam * u * (q ^ 3 + p ^ 3 - (q + p) ^ 3) = (-6) * lam * u * q * p * (q + p) := by
  ring

/-- The flow rate of ln gg, formed as twice the rate of ln lam plus that of ln Dn minus three times that of ln Ks, equals 4 − d − 3·Bd·gg. The exponents al and z cancel. -/
theorem exponents_cancel_in_coupling_flow (gg al z d Bd : ℝ) (hgg : 0 < gg) (hal : 0 < al) (hz : 0 < z) (hd : 0 < d)
    (eBd : Bd = (6 - d) / d) :
    2 * (al + z - 4) + (z - 2 * al - d) - 3 * (z - 4 + Bd * gg) = 4 - d - 3 * Bd * gg := by
  subst eBd
  ring

/-- At gstar = d·(4 − d)/(3·(6 − d)), the ratio of the one-loop roughness exponent Bd·gstar to the dynamic exponent 4 − Bd·gstar equals (4 − d)/(8 + d). -/
theorem growth_exponent_at_one_loop_fixed_point (d Bd gstar : ℝ) (hd : 0 < d) (hne : 3 * (6 - d) ≠ 0) (hne1 : 4 - Bd * gstar ≠ 0)
    (eBd : Bd = (6 - d) / d) (egstar : gstar = d * (4 - d) / (3 * (6 - d))) :
    Bd * gstar / (4 - Bd * gstar) = (4 - d) / (8 + d) := by
  subst egstar eBd
  grind

/-- The parabola μ(y) = y·(m − y)/2 across a gap between open sites has the second difference μ(y + 1) − 2·μ(y) + μ(y − 1) = −1. -/
theorem second_difference_of_gap_profile_eq_neg_one (y m : ℝ) (hy : 0 < y) (hm : 0 < m) :
    (y + 1) * (m - (y + 1)) / 2 - 2 * (y * (m - y) / 2) + (y - 1) * (m - (y - 1)) / 2 = -1 := by
  ring

/-- For al > 0, the growth exponent β = al/(2·al + 1), which corresponds to z = 2·al + 1 in one dimension, has the derivative 1/(2·al + 1)² with respect to al. -/
theorem derivative_of_growth_exponent_in_roughness_exponent (al : ℝ) (hal : 0 < al) :
    deriv (fun al ↦ al / (2 * al + 1)) al = 1 / (2 * al + 1) ^ 2 := by
  have hder : HasDerivAt (fun al ↦ al / (2 * al + 1)) _ al :=
    (hasDerivAt_id' _).fun_div (((hasDerivAt_id' _).const_mul 2).add_const 1) (by positivity)
  rw [hder.deriv]
  ring

end AlgebraicStepsInTheOneLoop
